import Mathlib

/-!
# The linearised radiation coefficient and the error of the cubic formula

A small, convex, diffuse grey surface of area ar and constant emissivity ε, at absolute temperature us, lies in large surroundings at absolute temperature ua; the air is transparent. It radiates the net power εσ·ar·(us⁴ − ua⁴), σ being the Stefan–Boltzmann constant. The radiation coefficient is h_r = εσ(us⁴ − ua⁴)/(us − ua); the cubic formula approximates it by h_m = 4εσTm³, with Tm = (us + ua)/2.

In steady state the dissipated power pw leaves by radiation and by convection to air at ua, with constant coefficient h_c. The total coefficient y = pw/(ar·(us − ua)) = h_c + h_r, plotted against h_r/ε, has slope ε. The variable z stands for (us − ua)/(us + ua). Plotting y against h_m/ε instead, at fixed ua, gives the local slope a relative error z(2 + z)/3, an expression taken as given here.
-/

open Real

namespace TheLinearisedRadiationCoefficientAndThe

/-- For unequal positive temperatures, (us⁴ − ua⁴)/(us − ua), the radiation coefficient divided by εσ, equals exactly 4Tm³·[1 + (us − ua)²/(4Tm²)], where Tm is the arithmetic mean temperature. -/
theorem radiation_coefficient_eq_cubic_formula_times_correction (us ua : ℝ) (hus : 0 < us) (hua : 0 < ua) (hne : us - ua ≠ 0) :
    (us ^ 4 - ua ^ 4) / (us - ua) = 4 * ((us + ua) / 2) ^ 3 * (1 + (us - ua) ^ 2 / (4 * ((us + ua) / 2) ^ 2)) := by
  field_simp
  ring

/-- For positive temperatures, the relative shortfall of the cubic formula, 1 − h_m/h_r = 1 − 4Tm³/((us + ua)(us² + ua²)), equals z²/(1 + z²) with z = (us − ua)/(us + ua). -/
theorem relative_shortfall_of_cubic_formula (us ua : ℝ) (hus : 0 < us) (hua : 0 < ua) (hne : 1 + ((us - ua) / (us + ua)) ^ 2 ≠ 0) :
    1 - 4 * ((us + ua) / 2) ^ 3 / ((us + ua) * (us ^ 2 + ua ^ 2)) = ((us - ua) / (us + ua)) ^ 2 / (1 + ((us - ua) / (us + ua)) ^ 2) := by
  field_simp
  ring

/-- At fixed power and fixed unequal temperatures, the derivative of the total coefficient y = pw/(ar·(us − ua)) with respect to the area ar is −y/ar. -/
theorem deriv_total_coefficient_wrt_area (us ua pw ar : ℝ) (hus : 0 < us) (hua : 0 < ua) (hpw : 0 < pw) (har : 0 < ar)
    (hne : ar * (us - ua) ≠ 0) :
    deriv (fun ar ↦ pw / (ar * (us - ua))) ar = (-(pw / (ar * (us - ua)))) / ar := by
  have hder : HasDerivAt (fun ar ↦ pw / (ar * (us - ua))) _ ar :=
    (hasDerivAt_const _ pw).fun_div ((hasDerivAt_id' _).mul_const (us - ua)) hne
  rw [hder.deriv]
  field_simp
  ring

/-- For z > 0, the relative error z(2 + z)/3 of the local slope minus the relative excess z² of h_r over h_m equals 2z(1 − z)/3. -/
theorem slope_error_minus_coefficient_excess (z : ℝ) (hz : 0 < z) :
    z * (2 + z) / 3 - z ^ 2 = 2 * z * (1 - z) / 3 := by
  ring

end TheLinearisedRadiationCoefficientAndThe
